import Mathlib

/-!
# Resistance rise of a metal line with a growing void bridged by TiN

A metal core of width sW, height sH and resistivity sm lies between TiN layers of resistivity sb, with thicknesses sT (top) and sB (bottom). A void cuts the whole core section at time zero, with zero length, and grows at constant speed sv; only TiN conducts along it. Intact cross-sections are equipotentials, and contact resistance is neglected. The displaced metal leaves the measured length sL.

Conductance times length is gLs for both TiN layers together and Gs for the intact line. slopes is the derivative of the line resistance with respect to time, at time st. The time to a fractional resistance rise sx, taken as sx times the initial resistance divided by this derivative, is txs for given sv, and txd for sv = sD·sZ·sm·sj/sK. Here sD is the atomic diffusivity, sZ the magnitude of the effective charge, sj the current density in the intact core and sK is k_B·T.
-/

open Real

namespace ResistanceRiseOfAMetalLine

/-- The line resistance rises at a rate equal to the void growth speed times the core's conductance times length, divided by the product of gLs and Gs. -/
theorem resistance_slope_of_voided_line (sW sH sT sB sm sb sL sv st gLs Gs slopes : ℝ) (hsW : 0 < sW) (hsH : 0 < sH)
    (hsT : 0 < sT) (hsB : 0 < sB) (hsm : 0 < sm) (hsb : 0 < sb) (hsL : 0 < sL) (hsv : 0 < sv)
    (hst : 0 < st) (egLs : gLs = sW * (sT + sB) / sb) (eGs : Gs = sW * sH / sm + gLs)
    (eslopes : slopes = deriv (fun st ↦ (sL - sv * st) / (sW * sH / sm + sW * (sT + sB) / sb) + sv * st / (sW * (sT + sB) / sb)) st) :
    slopes = sv * (sW * sH / sm) / (gLs * Gs) := by
  subst eslopes eGs egLs
  have hder : HasDerivAt (fun st ↦ (sL - sv * st) / (sW * sH / sm + sW * (sT + sB) / sb) + sv * st / (sW * (sT + sB) / sb)) _ st :=
    ((((hasDerivAt_id' _).const_mul sv).const_sub sL).div_const (sW * sH / sm + sW * (sT + sB) / sb)).fun_add (((hasDerivAt_id' _).const_mul sv).div_const (sW * (sT + sB) / sb))
  rw [hder.deriv]
  field_simp
  ring

/-- For a given void growth speed, the time to a fractional resistance rise is proportional to the total TiN thickness and to the core resistivity, and the line width drops out. -/
theorem time_to_fractional_resistance_rise (sW sH sT sB sm sb sL sv sx st gLs Gs slopes txs : ℝ) (hsW : 0 < sW) (hsH : 0 < sH)
    (hsT : 0 < sT) (hsB : 0 < sB) (hsm : 0 < sm) (hsb : 0 < sb) (hsL : 0 < sL) (hsv : 0 < sv)
    (hsx : 0 < sx) (hst : 0 < st) (hne : slopes ≠ 0) (egLs : gLs = sW * (sT + sB) / sb)
    (eGs : Gs = sW * sH / sm + gLs)
    (eslopes : slopes = deriv (fun st ↦ (sL - sv * st) / (sW * sH / sm + sW * (sT + sB) / sb) + sv * st / (sW * (sT + sB) / sb)) st)
    (etxs : txs = sx * (sL / Gs) / slopes) :
    txs = sx * sL * sm * (sT + sB) / (sv * sb * sH) := by
  subst etxs eslopes eGs egLs
  have hder : HasDerivAt (fun st ↦ (sL - sv * st) / (sW * sH / sm + sW * (sT + sB) / sb) + sv * st / (sW * (sT + sB) / sb)) _ st :=
    ((((hasDerivAt_id' _).const_mul sv).const_sub sL).div_const (sW * sH / sm + sW * (sT + sB) / sb)).fun_add (((hasDerivAt_id' _).const_mul sv).div_const (sW * (sT + sB) / sb))
  rw [hder.deriv]
  field_simp
  ring

/-- When the void grows at the speed sD·sZ·sm·sj/sK, the core resistivity cancels from the time to a fractional resistance rise. This time is proportional to the total TiN thickness and inversely proportional to the current density in the intact core. -/
theorem electromigration_time_independent_of_core_resistivity (sW sH sT sB sm sb sL sx st sD sZ sj sK txd : ℝ) (hsW : 0 < sW) (hsH : 0 < sH)
    (hsT : 0 < sT) (hsB : 0 < sB) (hsm : 0 < sm) (hsb : 0 < sb) (hsL : 0 < sL) (hsx : 0 < sx)
    (hst : 0 < st) (hsD : 0 < sD) (hsZ : 0 < sZ) (hsj : 0 < sj) (hsK : 0 < sK)
    (hne : deriv (fun st ↦ (sL - sD * sZ * sm * sj / sK * st) / (sW * sH / sm + sW * (sT + sB) / sb) + sD * sZ * sm * sj / sK * st / (sW * (sT + sB) / sb)) st ≠ 0)
    (etxd : txd = sx * (sL / (sW * sH / sm + sW * (sT + sB) / sb)) / deriv (fun st ↦ (sL - sD * sZ * sm * sj / sK * st) / (sW * sH / sm + sW * (sT + sB) / sb) + sD * sZ * sm * sj / sK * st / (sW * (sT + sB) / sb)) st) :
    txd = sx * sL * sK * (sT + sB) / (sD * sZ * sj * sb * sH) := by
  subst etxd
  have hder : HasDerivAt (fun st ↦ (sL - sD * sZ * sm * sj / sK * st) / (sW * sH / sm + sW * (sT + sB) / sb) + sD * sZ * sm * sj / sK * st / (sW * (sT + sB) / sb)) _ st :=
    ((((hasDerivAt_id' _).const_mul (sD * sZ * sm * sj / sK)).const_sub sL).div_const (sW * sH / sm + sW * (sT + sB) / sb)).fun_add (((hasDerivAt_id' _).const_mul (sD * sZ * sm * sj / sK)).div_const (sW * (sT + sB) / sb))
  rw [hder.deriv]
  field_simp
  ring

end ResistanceRiseOfAMetalLine
